import Mathlib

/-!
# Surface dose for a uniform lateral field in a punch-through junction termination

The edge termination of a reverse-biased p-i-n diode has a thin, fully depleted p-type sheet on an n-type drift layer, above a cathode at potential zero. The insulator above the sheet has no normal field. The dose is the number of ionised acceptors per area of the sheet. In punch-through, depletion reaches the cathode.

sq is the elementary charge, ep the permittivity, sn the donor density and sw the drift-layer thickness. x is the distance outward from the anode edge, sl the termination length and y the depth below the surface. The cathode potential minus the surface potential is vx at x, sb at the anode edge, and vps where depletion just reaches the cathode. sv is any positive value of this drop, QPv the punch-through dose at sv, and √(2·ep·sn·sv/sq) the dose by the non-punch-through law.
-/

open Real

namespace SurfaceDoseForAUniformLateral

/-- For a surface potential linear in x, ep/sq times the depth derivative of the punch-through potential at the surface equals ep·vx/(sq·sw) + sn·sw/2. -/
theorem punch_through_dose_from_surface_potential_gradient (sq ep sn sw sb sl x vx : ℝ) (hsq : 0 < sq) (hep : 0 < ep) (hsn : 0 < sn) (hsw : 0 < sw)
    (hsb : 0 < sb) (hsl : 0 < sl) (hx : 0 < x) (evx : vx = sb * (1 - x / sl)) :
    ep / sq * deriv (fun y ↦ (-(sb * (1 - x / sl))) * (1 - y / sw) + sq * sn / (2 * ep) * y * (sw - y)) 0 = ep * vx / (sq * sw) + sn * sw / 2 := by
  subst evx
  have hder : HasDerivAt (fun y ↦ (-(sb * (1 - x / sl))) * (1 - y / sw) + sq * sn / (2 * ep) * y * (sw - y)) _ 0 :=
    ((((hasDerivAt_id' _).div_const sw).const_sub 1).const_mul (-(sb * (1 - x / sl)))).fun_add (((hasDerivAt_id' _).const_mul (sq * sn / (2 * ep))).fun_mul ((hasDerivAt_id' _).const_sub sw))
  rw [hder.deriv]
  field_simp
  ring

/-- At the potential drop where depletion just reaches the cathode, the punch-through dose equals the number of donors per area in the drift layer, sn·sw. -/
theorem punch_through_dose_at_onset_eq_donors_per_area (sq ep sn sw vps : ℝ) (hsq : 0 < sq) (hep : 0 < ep) (hsn : 0 < sn) (hsw : 0 < sw)
    (evps : vps = sq * sn * sw ^ 2 / (2 * ep)) :
    ep * vps / (sq * sw) + sn * sw / 2 = sn * sw := by
  subst evps
  field_simp
  ring

/-- At equal potential drop, the square of the punch-through dose minus the square of the dose by the non-punch-through law equals the square of ep·sv/(sq·sw) − sn·sw/2. -/
theorem sq_punch_through_dose_sub_sq_non_punch_through_dose (sq ep sn sw sv QPv : ℝ) (hsq : 0 < sq) (hep : 0 < ep) (hsn : 0 < sn) (hsw : 0 < sw)
    (hsv : 0 < sv) (eQPv : QPv = ep * sv / (sq * sw) + sn * sw / 2) :
    QPv ^ 2 - 2 * ep * sn * sv / sq = (ep * sv / (sq * sw) - sn * sw / 2) ^ 2 := by
  subst eQPv
  field_simp
  ring

end SurfaceDoseForAUniformLateral
